import Mathlib

/-!
# Carbon growth on an irradiated mirror: adsorbed layer and steady fixation rate

A mirror is irradiated in hydrocarbon vapour. Each molecule needs one free site to adsorb, and it either desorbs or is dissociated at a rate linear in the photon flux. A dissociated molecule is fixed in a carbon film, which offers a free site in its place. All parameters are positive and constant in time.

xF is the flux of arriving molecules, xs their sticking probability on a free site, xN the number of sites per area, xt the mean residence time in the dark, xP the incident photon flux, and xS the dissociation cross-section per incident photon.

The density N of intact adsorbed molecules obeys dN/dt = xs·xF·(1 − N/xN) − N/xt − xS·xP·N. D = xS·xP + 1/xt + xs·xF/xN is the relaxation rate under light. Nt is N at time t for an initially empty surface. Rs = xs·xF·xS·xP/D is the steady number of molecules fixed per area and time.
-/

open Real

namespace CarbonGrowthOnAnIrradiatedMirror

/-- At every time t > 0, the adsorbed density Nt = (xs·xF/D)·(1 − exp(−D·t)) satisfies the rate equation: its time derivative equals adsorption on free sites minus desorption minus dissociation. -/
theorem adsorbed_density_solves_rate_equation (xs xF xN xt xS xP t D Nt : ℝ) (hxs : 0 < xs) (hxF : 0 < xF) (hxN : 0 < xN)
    (hxt : 0 < xt) (hxS : 0 < xS) (hxP : 0 < xP) (ht : 0 < t)
    (eD : D = xS * xP + 1 / xt + xs * xF / xN)
    (eNt : Nt = xs * xF / D * (1 - exp ((-D) * t))) :
    deriv (fun t ↦ xs * xF / (xS * xP + 1 / xt + xs * xF / xN) * (1 - exp ((-(xS * xP + 1 / xt + xs * xF / xN)) * t))) t = xs * xF * (1 - Nt / xN) - Nt / xt - xS * xP * Nt := by
  subst eNt eD
  have hder : HasDerivAt (fun t ↦ xs * xF / (xS * xP + 1 / xt + xs * xF / xN) * (1 - exp ((-(xS * xP + 1 / xt + xs * xF / xN)) * t))) _ t :=
    (((hasDerivAt_id' _).const_mul (-(xS * xP + 1 / xt + xs * xF / xN))).exp.const_sub 1).const_mul (xs * xF / (xS * xP + 1 / xt + xs * xF / xN))
  rw [hder.deriv]
  field_simp
  ring

/-- At zero photon flux, the derivative of the steady fixation rate with respect to the photon flux is xs·xF·xS/(1/xt + xs·xF/xN), the cross-section times the steady adsorbed density in the dark. -/
theorem fixation_rate_slope_at_zero_photon_flux (xs xF xN xt xS : ℝ) (hxs : 0 < xs) (hxF : 0 < xF) (hxN : 0 < xN) (hxt : 0 < xt)
    (hxS : 0 < xS) (hne : xS * 0 + 1 / xt + xs * xF / xN ≠ 0) :
    deriv (fun xP ↦ xs * xF * xS * xP / (xS * xP + 1 / xt + xs * xF / xN)) 0 = xs * xF * xS / (1 / xt + xs * xF / xN) := by
  have hder : HasDerivAt (fun xP ↦ xs * xF * xS * xP / (xS * xP + 1 / xt + xs * xF / xN)) _ 0 :=
    ((hasDerivAt_id' _).const_mul (xs * xF * xS)).fun_div ((((hasDerivAt_id' _).const_mul xS).add_const (1 / xt)).add_const (xs * xF / xN)) (by positivity)
  rw [hder.deriv]
  field_simp
  ring

/-- The local exponent of the steady fixation rate in the photon flux, xP·d(ln Rs)/dxP, equals 1 − Rs/(xs·xF), where xs·xF is the adsorption rate on an empty surface. -/
theorem local_exponent_eq_one_sub_fixed_fraction_of_supply (xs xF xN xt xS xP D Rs : ℝ) (hxs : 0 < xs) (hxF : 0 < xF) (hxN : 0 < xN) (hxt : 0 < xt)
    (hxS : 0 < xS) (hxP : 0 < xP) (eD : D = xS * xP + 1 / xt + xs * xF / xN)
    (eRs : Rs = xs * xF * xS * xP / D) :
    xP * deriv (fun xP ↦ log (xs * xF * xS * xP / (xS * xP + 1 / xt + xs * xF / xN))) xP = 1 - Rs / (xs * xF) := by
  subst eRs eD
  have hder : HasDerivAt (fun xP ↦ log (xs * xF * xS * xP / (xS * xP + 1 / xt + xs * xF / xN))) _ xP :=
    (((hasDerivAt_id' _).const_mul (xs * xF * xS)).fun_div ((((hasDerivAt_id' _).const_mul xS).add_const (1 / xt)).add_const (xs * xF / xN)) (by positivity)).log (by positivity)
  rw [hder.deriv]
  field_simp

end CarbonGrowthOnAnIrradiatedMirror
